import Mathlib

/-!
# Space-charge envelope of a converging electron beam and its refocusing

A steady, uniform, paraxial, nonrelativistic electron beam leaves a thin lens at z = 0 with radius R = aL, converging with half-angle a toward its zero-current focus at distance L. Under its own space charge, treated locally as that of a long cylinder, its radius obeys r″ = K/r, where K is the generalized perveance and primes denote derivatives in z. The symbol et is η = K/a². The parameter w, zero at the lens, is defined by r′ = −a(1 − et·w); the waist is at w = 1/et. The envelope is parametrized by r = aL·exp(−w + et·w²/2) and dz/dw = r/a = L·exp(−w + et·w²/2). In the waist theorem u stands for η; in the lens theorem u is the increase in lens power (inverse focal length).
-/

open Real

namespace SpaceChargeEnvelopeOfAConverging

/-- The square of the slope −a(1 − et·w) equals a² + 2·et·a²·(−w + et·w²/2). This is the first integral r′² = a² + 2K ln(r/R) with K = et·a² and ln(r/R) = −w + et·w²/2. -/
theorem squared_slope_matches_first_integral (a w et : ℝ) (ha : 0 < a) (hw : 0 < w) (het : 0 < et) :
    (a * (1 - et * w)) ^ 2 = a ^ 2 + 2 * et * a ^ 2 * ((-w) + et * w ^ 2 / 2) := by
  ring

/-- Along the parametrized envelope, dr/dw divided by dz/dw equals the slope −a(1 − et·w). -/
theorem parametric_envelope_slope (L a w et : ℝ) (hL : 0 < L) (ha : 0 < a) (hw : 0 < w) (het : 0 < et) :
    deriv (fun w ↦ a * L * exp ((-w) + et * w ^ 2 / 2)) w / (L * exp ((-w) + et * w ^ 2 / 2)) = (-a) * (1 - et * w) := by
  have hder : HasDerivAt (fun w ↦ a * L * exp ((-w) + et * w ^ 2 / 2)) _ w :=
    ((hasDerivAt_id' _).fun_neg.fun_add ((((hasDerivAt_id' _).fun_pow 2).const_mul et).div_const 2)).exp.const_mul (a * L)
  rw [hder.deriv]
  field_simp
  ring

/-- The derivative of the slope −a(1 − et·w) with respect to w, divided by dz/dw, equals et·a²/r. This is the envelope equation r″ = K/r for the parametrized envelope. -/
theorem parametric_envelope_satisfies_envelope_equation (L a w et : ℝ) (hL : 0 < L) (ha : 0 < a) (hw : 0 < w) (het : 0 < et) :
    deriv (fun w ↦ (-a) * (1 - et * w)) w / (L * exp ((-w) + et * w ^ 2 / 2)) = et * a ^ 2 / (a * L * exp ((-w) + et * w ^ 2 / 2)) := by
  have hder : HasDerivAt (fun w ↦ (-a) * (1 - et * w)) _ w :=
    (((hasDerivAt_id' _).const_mul et).const_sub 1).const_mul (-a)
  rw [hder.deriv]
  field_simp

/-- For η = u > 0, the exponent −w + u·w²/2 of the beam radius takes the value −1/(2u) at the waist w = 1/u. -/
theorem radius_exponent_at_waist (u : ℝ) (hu : 0 < u) :
    (-(1 / u)) + u * (1 / u) ^ 2 / 2 = (-1) / (2 * u) := by
  field_simp
  ring

/-- The zero-current focal distance 1/(1/L + u) has derivative −L² with respect to the added lens power u at u = 0. -/
theorem focal_distance_derivative_in_lens_power (L : ℝ) (hL : 0 < L) (hne : 1 / L + 0 ≠ 0) :
    deriv (fun u ↦ 1 / (1 / L + u)) 0 = -L ^ 2 := by
  have hder : HasDerivAt (fun u ↦ 1 / (1 / L + u)) _ 0 :=
    (hasDerivAt_const _ 1).fun_div ((hasDerivAt_id' _).const_add (1 / L)) (by positivity)
  rw [hder.deriv]
  field_simp
  ring

end SpaceChargeEnvelopeOfAConverging
